import Mathlib

/-!
# Work-function dependence of the electron barrier at a metal–silicon interface

At a metal–silicon interface, N equal bonds per area each carry q electrons from the metal to the silicon end, a distance d away, across permittivity ε. Space charge in the silicon is neglected. The energy per bond is taken as E(q) = (w − w0)q + uq²/2 + kq²/2. Here w is the metal's work function, w0 the depth of the neutral bond level below vacuum, k = e²Nd/ε the contribution of the mean planar field (e is the elementary charge), and u the remaining hardness. The equilibrium transfer is qs = (w0 − w)/(u + k). With silicon's electron affinity ch, the plane-averaged electron barrier is Φ = w − ch + k·qs. Its slope S = dΦ/dw is taken at fixed ch, w0, u and k. Finally, x = k/u, and g = x·dS/dx = dS/d ln x. The quantities u, k, w, w0, ch and x are positive.
-/

open Real

namespace WorkFunctionDependenceOfTheElectron

/-- The derivative of the energy per bond with respect to the number q of transferred electrons vanishes at qs = (w0 − w)/(u + k). -/
theorem bond_energy_stationary_at_equilibrium_transfer (u k w w0 qs : ℝ) (hu : 0 < u) (hk : 0 < k) (hw : 0 < w) (hw0 : 0 < w0)
    (eqs : qs = (w0 - w) / (u + k)) :
    deriv (fun q ↦ (w - w0) * q + u * q ^ 2 / 2 + k * q ^ 2 / 2) qs = 0 := by
  subst eqs
  have hder : HasDerivAt (fun q ↦ (w - w0) * q + u * q ^ 2 / 2 + k * q ^ 2 / 2) _ ((w0 - w) / (u + k)) :=
    (((hasDerivAt_id' _).const_mul (w - w0)).fun_add ((((hasDerivAt_id' _).fun_pow 2).const_mul u).div_const 2)).fun_add ((((hasDerivAt_id' _).fun_pow 2).const_mul k).div_const 2)
  rw [hder.deriv]
  grind

/-- With the electron transfer at its equilibrium value, the derivative of the barrier with respect to the work function is S = u/(u + k). -/
theorem barrier_slope_with_work_function (u k w w0 ch : ℝ) (hu : 0 < u) (hk : 0 < k) (hw : 0 < w) (hw0 : 0 < w0) (hch : 0 < ch) :
    deriv (fun w ↦ w - ch + k * ((w0 - w) / (u + k))) w = u / (u + k) := by
  have hder : HasDerivAt (fun w ↦ w - ch + k * ((w0 - w) / (u + k))) _ w :=
    ((hasDerivAt_id' _).sub_const ch).fun_add ((((hasDerivAt_id' _).const_sub w0).div_const (u + k)).const_mul k)
  rw [hder.deriv]
  field_simp
  ring

/-- For every x > 0, the slope S = 1/(1 + x) equals the linear form 1 − x plus the remainder x²/(1 + x). -/
theorem slope_small_x_form_with_exact_remainder (x : ℝ) (hx : 0 < x) :
    1 / (1 + x) = 1 - x + x ^ 2 / (1 + x) := by
  field_simp
  ring

/-- For every x > 0, the slope S = 1/(1 + x) equals 1/x − 1/x² plus the remainder 1/(x²(1 + x)). -/
theorem slope_large_x_form_with_exact_remainder (x : ℝ) (hx : 0 < x) :
    1 / (1 + x) = 1 / x - 1 / x ^ 2 + 1 / (x ^ 2 * (1 + x)) := by
  field_simp
  ring

/-- The derivative of the slope S = 1/(1 + x) with respect to ln x, written as g = x·dS/dx, equals −S(1 − S). -/
theorem slope_derivative_with_respect_to_log_x (x g : ℝ) (hx : 0 < x) (eg : g = x * deriv (fun x ↦ 1 / (1 + x)) x) :
    g = (-(1 / (1 + x))) * (1 - 1 / (1 + x)) := by
  subst eg
  have hder : HasDerivAt (fun x ↦ 1 / (1 + x)) _ x :=
    (hasDerivAt_const _ 1).fun_div ((hasDerivAt_id' _).const_add 1) (by positivity)
  rw [hder.deriv]
  field_simp
  ring

end WorkFunctionDependenceOfTheElectron
